import Mathlib

/-!
# Electron number fluctuations of a localised centre

A localised centre in a crystal, for example a double donor in silicon, exchanges electrons with a reservoir at fixed temperature and chemical potential. Here t is the thermal energy kT and y the chemical potential. The centre holds 0, 1 or 2 electrons, with energies W0, W1, W2 and degeneracies g0, g1, g2 that do not depend on y. The grand-canonical weights of these states are w0, w1, w2, their sum is Zs, the probabilities are P0, P1, P2, and mbar is the mean electron number.

For a single level, which holds 0 or 1 electron, Et is W1 − W0, g is the ratio g1/g0, and f1 is the probability that the level is occupied.

For the three-state centre, a is w1/√(w0·w2), and ch is cosh((y − μ₀)/t), where μ₀ is the chemical potential at which w0 = w2.
-/

open Real

namespace ElectronNumberFluctuationsOfALocalised

/-- For a centre with 0, 1 or 2 electrons, the variance of the electron number is a sum over pairs of states. Each pair contributes the product of its two probabilities times the square of the difference in electron number. -/
theorem electron_number_variance_eq_sum_over_state_pairs (g0 g1 g2 t W0 W1 W2 y w0 w1 w2 Zs P0 P1 P2 mbar : ℝ) (hg0 : 0 < g0) (hg1 : 0 < g1)
    (hg2 : 0 < g2) (ht : 0 < t) (ew0 : w0 = g0 * exp ((-W0) / t))
    (ew1 : w1 = g1 * exp ((-(W1 - y)) / t)) (ew2 : w2 = g2 * exp ((-(W2 - 2 * y)) / t))
    (eZs : Zs = w0 + w1 + w2) (eP0 : P0 = w0 / Zs) (eP1 : P1 = w1 / Zs) (eP2 : P2 = w2 / Zs)
    (embar : mbar = P1 + 2 * P2) :
    P1 + 4 * P2 - mbar ^ 2 = P0 * P1 + P1 * P2 + 4 * P0 * P2 := by
  subst embar eP2 eP1 eP0 eZs ew2 ew1 ew0
  field_simp
  ring

/-- The electron number variance of the three-state centre, written as (4 + 2a·ch)/(a + 2ch)², has the derivative 2(a² − 2a·ch − 8)/(a + 2ch)³ with respect to ch at constant a. -/
theorem deriv_three_state_variance_wrt_cosh (a ch : ℝ) (ha : 0 < a) (hch : 0 < ch) :
    deriv (fun ch ↦ (4 + 2 * a * ch) / (a + 2 * ch) ^ 2) ch = 2 * (a ^ 2 - 2 * a * ch - 8) / (a + 2 * ch) ^ 3 := by
  have hder : HasDerivAt (fun ch ↦ (4 + 2 * a * ch) / (a + 2 * ch) ^ 2) _ ch :=
    (((hasDerivAt_id' _).const_mul (2 * a)).const_add 4).fun_div ((((hasDerivAt_id' _).const_mul 2).const_add a).fun_pow 2) (by positivity)
  rw [hder.deriv]
  field_simp
  ring

end ElectronNumberFluctuationsOfALocalised
